import Mathlib

/-!
# Magnetoresistance of a tunnel junction read through a transistor

A magnetic tunnel junction is read in series with a transistor. The junction has the resistance p when its magnetizations are parallel and p · (1 + m) when they are antiparallel, so m is the junction's own magnetoresistance ratio: the increase in its resistance divided by p. The transistor has the resistance s1 in the parallel state and s2 in the antiparallel state, each being its drain-source voltage divided by its current in that state. The leads and all other parts of the current path together have the resistance q, the same in both states. All these quantities are positive. The readout ratio is the increase in the total resistance of the path from the parallel to the antiparallel state, divided by the total resistance in the parallel state.
-/

open Real

namespace MagnetoresistanceOfATunnelJunctionRead

/-- If the junction is in series with only the transistor, and the transistor has the resistance s1 in both states, the readout ratio is m / (1 + s1 / p). -/
theorem readout_ratio_with_equal_transistor_resistance (p m s1 : ℝ) (hp : 0 < p) (hm : 0 < m) (hs1 : 0 < s1) :
    (p * (1 + m) + s1) / (p + s1) - 1 = m / (1 + s1 / p) := by
  field_simp
  ring

/-- With the transistor resistances s1 and s2 in the parallel and antiparallel states, the readout ratio is (m · p + s2 − s1) / (p + q + s1). -/
theorem readout_ratio_with_state_dependent_transistor_resistance (p q m s1 s2 : ℝ) (hp : 0 < p) (hq : 0 < q) (hm : 0 < m) (hs1 : 0 < s1) (hs2 : 0 < s2) :
    (p * (1 + m) + q + s2) / (p + q + s1) - 1 = (m * p + s2 - s1) / (p + q + s1) := by
  field_simp
  ring

/-- The value m / (1 + (q + s1) / p), which takes the transistor resistance as s1 in both states, minus the readout ratio with s1 and s2 is (s1 − s2) / (p + q + s1). -/
theorem readout_ratio_error_from_assuming_equal_transistor_resistance (p q m s1 s2 : ℝ) (hp : 0 < p) (hq : 0 < q) (hm : 0 < m) (hs1 : 0 < s1) (hs2 : 0 < s2) :
    m / (1 + (q + s1) / p) - ((p * (1 + m) + q + s2) / (p + q + s1) - 1) = (s1 - s2) / (p + q + s1) := by
  field_simp
  ring

end MagnetoresistanceOfATunnelJunctionRead
